import Mathlib

/-!
# Pump–probe anisotropy and the rank of the orientational correlation

Weak, linearly polarised pump and probe pulses act on independent oscillators in an isotropic sample. Each transition dipole lies along a unit bond vector u, which turns through an angle θ during the delay t. The orientational correlations are C₁ = ⟨cos θ⟩ and C₂ = ⟨(3cos²θ − 1)/2⟩.

The mean square chord travelled by the tip of u is L = 2(1 − C₁), and Q = ⟨sin²θ⟩ = (2/3)(1 − C₂). The variable z is Dt, with D the rotational diffusion coefficient. Isotropic diffusion gives C₁ = exp(−2z); using this for C₂ as well confuses the two ranks.

The variable Cs is C₂ at delay t. The signals for parallel and perpendicular polarisations, divided by their common amplitude and population factor, are taken as S∥ = 1 + 4Cs/5 and S⊥ = 1 − 2Cs/5.
-/

open Real

namespace PumpProbeAnisotropyAndTheRank

/-- If C₁ and C₂ are both set to exp(−2z), the ratio Q/L of the mean square sine to the mean square chord is 1/3 for z > 0, with L nonzero. -/
theorem equal_rank_correlations_give_sine_to_chord_ratio_one_third (z : ℝ) (hz : 0 < z) (hne : 2 * (1 - exp ((-2) * z)) ≠ 0) :
    2 / 3 * (1 - exp ((-2) * z)) / (2 * (1 - exp ((-2) * z))) = 1 / 3 := by
  grind

/-- For S∥ = 1 + 4Cs/5 and S⊥ = 1 − 2Cs/5, the anisotropy (S∥ − S⊥)/(S∥ + 2S⊥), with nonzero denominator, equals 2Cs/5. -/
theorem anisotropy_eq_two_fifths_second_rank_correlation (Cs : ℝ) (hne : 1 + 4 * Cs / 5 + 2 * (1 - 2 * Cs / 5) ≠ 0) :
    (1 + 4 * Cs / 5 - (1 - 2 * Cs / 5)) / (1 + 4 * Cs / 5 + 2 * (1 - 2 * Cs / 5)) = 2 * Cs / 5 := by
  ring

end PumpProbeAnisotropyAndTheRank
